import Mathlib

/-!
# Relative energy and nuclear stopping prefactor for an ion and a target atom

An ion of mass ma and speed v meets a target atom of mass mb at rest; the motion is non-relativistic. The nuclear charge numbers are za for the ion and zb for the target atom, aa is the screening length, and q2 is e²/(4πε₀), with e the elementary charge.

The reduced energy is ε = E/E_L, where E is the ion's kinetic energy and E_L = za·zb·q2·(ma + mb)/(aa·mb). For number density N of target atoms and path length x, the reduced path length is ρ = 4π·aa²·N·x·ma·mb/(ma + mb)². The nuclear stopping cross section is −(1/N)·dE/dx, and the reduced stopping is −dε/dρ, with nuclear energy loss alone.
-/

open Real

namespace RelativeEnergyAndNuclearStoppingPrefactor

/-- The ion's kinetic energy minus the kinetic energy of the centre-of-mass motion equals the ion's kinetic energy times mb/(ma + mb). This difference is the energy of relative motion. -/
theorem kinetic_energy_sub_center_of_mass_energy (ma mb v : ℝ) (hma : 0 < ma) (hmb : 0 < mb) (hv : 0 < v) :
    ma * v ^ 2 / 2 - (ma + mb) / 2 * (ma * v / (ma + mb)) ^ 2 = ma * v ^ 2 / 2 * mb / (ma + mb) := by
  field_simp
  ring

/-- The reduced path length per N·x, multiplied by the energy scale E_L, equals 4π·aa·za·zb·q2·ma/(ma + mb). This product is the factor that converts the reduced stopping into the nuclear stopping cross section. -/
theorem stopping_cross_section_prefactor (q2 aa za zb ma mb : ℝ) (hq2 : 0 < q2) (haa : 0 < aa) (hza : 0 < za) (hzb : 0 < zb)
    (hma : 0 < ma) (hmb : 0 < mb) :
    4 * π * aa ^ 2 * ma * mb / (ma + mb) ^ 2 * (za * zb * q2 * (ma + mb) / (aa * mb)) = 4 * π * aa * za * zb * q2 * ma / (ma + mb) := by
  field_simp

end RelativeEnergyAndNuclearStoppingPrefactor
